import Mathlib

/-!
# Dangling bonds on a halogenated surface under atomic hydrogen

A halogen-terminated semiconductor surface receives a dose f of hydrogen atoms per unit area. Each site carries a halogen atom, carries a hydrogen atom, or is vacant (a dangling bond). Sites react independently, their number is fixed, and only three reactions occur, with constant effective cross-sections: q for stripping a halogen, which leaves a vacancy; a for filling a vacancy with hydrogen; b for abstracting bound hydrogen, which leaves a vacancy.

The initial halogen and vacant fractions are x0 and v0. At dose f they are xt and vt, and the hydrogen-covered fraction is 1 − xt − vt. The coefficient A = (q − b)·x0/(a + b − q) multiplies exp(−q·f) in vt. In the special case q = a + b, the vacant fraction at dose f is called veq. Derivatives are with respect to f.
-/

open Real

namespace DanglingBondsOnAHalogenatedSurface

/-- The halogen fraction x0·exp(−q·f) decreases with dose at a rate equal to q times its current value. -/
theorem halogen_fraction_satisfies_stripping_equation (q f x0 xt : ℝ) (hq : 0 < q) (hf : 0 < f) (hx0 : 0 < x0) (ext : xt = x0 * exp ((-q) * f)) :
    deriv (fun f ↦ x0 * exp ((-q) * f)) f = (-q) * xt := by
  subst ext
  have hder : HasDerivAt (fun f ↦ x0 * exp ((-q) * f)) _ f :=
    ((hasDerivAt_id' _).const_mul (-q)).exp.const_mul x0
  rw [hder.deriv]
  ring

/-- For q ≠ a + b, the derivative of the vacant fraction with respect to dose equals the gains from halogen stripping and hydrogen abstraction minus the loss from filling. -/
theorem vacant_fraction_satisfies_balance_equation (q a b f x0 v0 A vt xt : ℝ) (hq : 0 < q) (ha : 0 < a) (hb : 0 < b) (hf : 0 < f)
    (hx0 : 0 < x0) (hv0 : 0 < v0) (hne : a + b - q ≠ 0) (eA : A = (q - b) * x0 / (a + b - q))
    (evt : vt = b / (a + b) + A * exp ((-q) * f) + (v0 - b / (a + b) - A) * exp ((-(a + b)) * f))
    (ext : xt = x0 * exp ((-q) * f)) :
    deriv (fun f ↦ b / (a + b) + (q - b) * x0 / (a + b - q) * exp ((-q) * f) + (v0 - b / (a + b) - (q - b) * x0 / (a + b - q)) * exp ((-(a + b)) * f)) f = q * xt + b * (1 - xt - vt) - a * vt := by
  subst ext evt eA
  have hder : HasDerivAt (fun f ↦ b / (a + b) + (q - b) * x0 / (a + b - q) * exp ((-q) * f) + (v0 - b / (a + b) - (q - b) * x0 / (a + b - q)) * exp ((-(a + b)) * f)) _ f :=
    ((((hasDerivAt_id' _).const_mul (-q)).exp.const_mul ((q - b) * x0 / (a + b - q))).const_add (b / (a + b))).fun_add (((hasDerivAt_id' _).const_mul (-(a + b))).exp.const_mul (v0 - b / (a + b) - (q - b) * x0 / (a + b - q)))
  rw [hder.deriv]
  field_simp
  ring

/-- For q ≠ a + b, the formula for the vacant fraction gives the initial value v0 at zero dose. -/
theorem vacant_fraction_at_zero_dose (q a b x0 v0 : ℝ) (hq : 0 < q) (ha : 0 < a) (hb : 0 < b) (hx0 : 0 < x0) (hv0 : 0 < v0)
    (hne : a + b - q ≠ 0) :
    b / (a + b) + (q - b) * x0 / (a + b - q) * exp ((-q) * 0) + (v0 - b / (a + b) - (q - b) * x0 / (a + b - q)) * exp ((-(a + b)) * 0) = v0 := by
  norm_num

/-- The vacant fraction veq, which contains a term proportional to f·exp(−(a + b)·f), satisfies the balance equation for the case q = a + b. -/
theorem vacant_fraction_satisfies_balance_equation_equal_decay (a b f x0 v0 veq : ℝ) (ha : 0 < a) (hb : 0 < b) (hf : 0 < f) (hx0 : 0 < x0)
    (hv0 : 0 < v0)
    (eveq : veq = b / (a + b) + (v0 - b / (a + b)) * exp ((-(a + b)) * f) + a * x0 * f * exp ((-(a + b)) * f)) :
    deriv (fun f ↦ b / (a + b) + (v0 - b / (a + b)) * exp ((-(a + b)) * f) + a * x0 * f * exp ((-(a + b)) * f)) f = b + a * x0 * exp ((-(a + b)) * f) - (a + b) * veq := by
  subst eveq
  have hder : HasDerivAt (fun f ↦ b / (a + b) + (v0 - b / (a + b)) * exp ((-(a + b)) * f) + a * x0 * f * exp ((-(a + b)) * f)) _ f :=
    ((((hasDerivAt_id' _).const_mul (-(a + b))).exp.const_mul (v0 - b / (a + b))).const_add (b / (a + b))).fun_add (((hasDerivAt_id' _).const_mul (a * x0)).fun_mul ((hasDerivAt_id' _).const_mul (-(a + b))).exp)
  rw [hder.deriv]
  field_simp
  ring

end DanglingBondsOnAHalogenatedSurface
